import Mathlib

/-!
# Thomas–Fermi profile of a boron delta layer in diamond

A boron delta layer in diamond is modelled as an isolated sheet of N ionised acceptors per unit area binding its holes. The holes form a locally uniform zero-temperature Fermi gas in one parabolic band, with mean-field electrostatics and constant permittivity. Lengths are in effective Bohr radii, energies in effective Rydbergs.

The symbol x is the distance from the sheet, and u is the local Fermi energy, which equals the binding potential. The hole density is p = u^(3/2)/(3π²). Away from the sheet, Poisson's equation reads d²u/dx² = (8/(3π))·u^(3/2), with first integral ½(du/dx)² = (16/(15π))·u^(5/2) and solution u = 225π²/(4(x + s)⁴). The symbol s is the positive offset length in this solution. Matching the slope at the sheet to −4πN fixes s⁵ = 225π/(4N).
-/

open Real

namespace ThomasFermiProfileOfABoron

/-- For positive local Fermi energy u, the derivative of (16/(15π))·u^(5/2) with respect to u is (8/(3π))·u^(3/2), the hole term in Poisson's equation. -/
theorem antiderivative_of_poisson_source_term (u : ℝ) (hu : 0 < u) :
    deriv (fun u ↦ 16 / (15 * π) * (√u) ^ 5) u = 8 / (3 * π) * (√u) ^ 3 := by
  have hder : HasDerivAt (fun u ↦ 16 / (15 * π) * (√u) ^ 5) _ u :=
    (((hasDerivAt_id' _).sqrt (by positivity)).fun_pow 5).const_mul (16 / (15 * π))
  rw [hder.deriv]
  field_simp
  ring

/-- For a positive offset length s, the derivative of the binding potential 225π²/(4(x + s)⁴) with respect to x is −225π²/s⁵ at the sheet, x = 0. -/
theorem slope_of_binding_potential_at_sheet (s : ℝ) (hs : 0 < s) (hne : (0 + s) ^ 4 ≠ 0) :
    deriv (fun x ↦ 225 * π ^ 2 / 4 / (x + s) ^ 4) 0 = (-225) * π ^ 2 / s ^ 5 := by
  have hder : HasDerivAt (fun x ↦ 225 * π ^ 2 / 4 / (x + s) ^ 4) _ 0 :=
    (hasDerivAt_const _ (225 * π ^ 2 / 4)).fun_div (((hasDerivAt_id' _).add_const s).fun_pow 4) (by positivity)
  rw [hder.deriv]
  field_simp
  ring

/-- For positive x and s, the hole density expression (15π/2)³/(3π²(x + s)⁶) equals 5·(225π/4)/(2(x + s)⁶). -/
theorem hole_density_inverse_sixth_power_form (x s : ℝ) (hx : 0 < x) (hs : 0 < s) :
    (15 * π / 2) ^ 3 / (3 * π ^ 2 * (x + s) ^ 6) = 5 * (225 * π / 4) / (2 * (x + s) ^ 6) := by
  field_simp
  ring

end ThomasFermiProfileOfABoron
